import Mathlib

/-!
# Kohn Anomaly in Metals

A metal with one atom and one free electron per cell, as a bulk crystal or a flat monolayer, has a phonon anomaly where K, the phonon wavevector plus a reciprocal lattice vector, has length 2ks. Premises are zero temperature, a parabolic band, static random-phase screening and a weak local ion potential.

ks is the Fermi wavevector, ms the electron mass, Ms the atomic mass and hs the reduced Planck constant. x is |K|/(2ks), and z is the component along K of the electron wavevector k, divided by ks. p is the static density response of independent electrons at K, both spins included, and c the Coulomb interaction at K, so the dielectric function is 1 + c·p. Us is the screened form factor at 2ks: the magnitude of the ion potential's transform, divided by the dielectric function and by the volume (monolayer: area) per atom.
-/

open Real

namespace KohnAnomalyInMetals

/-- The derivative of the screened response p/(1 + c·p) with respect to the independent-electron response p is one over the square of the dielectric function. -/
theorem deriv_screened_response (p c : ℝ) (hp : 0 < p) (hc : 0 < c) :
    deriv (fun p ↦ p / (1 + c * p)) p = 1 / (1 + c * p) ^ 2 := by
  have hder : HasDerivAt (fun p ↦ p / (1 + c * p)) _ p :=
    (hasDerivAt_id' _).fun_div (((hasDerivAt_id' _).const_mul c).const_add 1) (by positivity)
  rw [hder.deriv]
  ring

/-- The energy difference between the electron states k + K and k, divided by hs², equals ks²/(2·ms) times 4x(x + z). -/
theorem energy_difference_factorization (z x ms ks : ℝ) (hx : 0 < x) (hms : 0 < ms) (hks : 0 < ks) :
    ks ^ 2 / (2 * ms) * ((2 * x) ^ 2 + 2 * (2 * x) * z) = ks ^ 2 / (2 * ms) * 4 * x * (x + z) := by
  ring

/-- In three dimensions, the factor in front of the integral of (1 − z²)/(x + z) over z in the response is ms·ks/(π²·hs²) divided by 4x. -/
theorem response_prefactor_three_dim (x ms ks hs : ℝ) (hx : 0 < x) (hms : 0 < ms) (hks : 0 < ks) (hhs : 0 < hs) :
    4 * ks ^ 3 / (2 * π) ^ 3 * (2 * ms / (hs ^ 2 * ks ^ 2)) * π / (4 * x) = ms * ks / (π ^ 2 * hs ^ 2) / (4 * x) := by
  field_simp
  ring

/-- The numerator 1 − z² of the three-dimensional response integral is a multiple of the denominator x + z plus the remainder 1 − x², which does not depend on z. -/
theorem response_numerator_split (z x : ℝ) (hx : 0 < x) :
    1 - z ^ 2 = (x - z) * (x + z) + (1 - x ^ 2) := by
  ring

/-- In two dimensions, the factor in front of the integral of √(1 − z²)/(x + z) over z in the response is ms/(π·hs²) divided by πx. -/
theorem response_prefactor_two_dim (x ms ks hs : ℝ) (hx : 0 < x) (hms : 0 < ms) (hks : 0 < ks) (hhs : 0 < hs) :
    4 * ks ^ 2 / (2 * π) ^ 2 * (2 * ms / (hs ^ 2 * ks ^ 2)) * 2 / (4 * x) = ms / (π * hs ^ 2) / (π * x) := by
  field_simp

/-- With the volume per atom 3π²/ks³, the coefficient that scales the anomaly in the squared phonon frequency of the bulk metal is 12·ms·Us²/(Ms·hs²), in which ks cancels. -/
theorem anomaly_coefficient_three_dim (ms ks hs Ms Us : ℝ) (hms : 0 < ms) (hks : 0 < ks) (hhs : 0 < hs) (hMs : 0 < Ms)
    (hUs : 0 < Us) :
    ms * ks / (π ^ 2 * hs ^ 2) * (3 * π ^ 2 / ks ^ 3) * (2 * ks) ^ 2 * Us ^ 2 / Ms = 12 * ms * Us ^ 2 / (Ms * hs ^ 2) := by
  field_simp
  ring

/-- With the area per atom 2π/ks², the coefficient that scales the anomaly in the squared phonon frequency of the monolayer is 8·ms·Us²/(Ms·hs²), in which ks cancels. -/
theorem anomaly_coefficient_two_dim (ms ks hs Ms Us : ℝ) (hms : 0 < ms) (hks : 0 < ks) (hhs : 0 < hs) (hMs : 0 < Ms)
    (hUs : 0 < Us) :
    ms / (π * hs ^ 2) * (2 * π / ks ^ 2) * (2 * ks) ^ 2 * Us ^ 2 / Ms = 8 * ms * Us ^ 2 / (Ms * hs ^ 2) := by
  field_simp
  ring

end KohnAnomalyInMetals
